import Mathlib

/-!
# Jellium Surface Response: Slab Momentum Balance and Absorption at 45°

A jellium slab of thickness L, with electrons of charge −e and mass m and background density n₀, lies in a normal electric field E oscillating at angular frequency w. Its faces respond independently, with opposite induced charges. In the first theorem, wp is the plasma frequency, f = eEn₀/m, and sg is the number of extra electrons per area at the right face. With x measured outward from the background edge, dd is the centroid of the electron density induced there, and dp is the vacuum side's contribution to that centroid (the integral of x times the induced density over x > 0, divided by the total induced density).

In the second theorem, w is instead the light's frequency divided by the plasma frequency. The permittivity is 1 − 1/w², and Gw is the factor G in the absorbed fraction (4ω/c)·Im(dd)·G of p-polarised light, taken at 45° incidence, where ω is the light's angular frequency.
-/

open Real

namespace JelliumSurfaceResponseSlabMomentumBalance

/-- If sg = −f/(wp² − w²) and dd = wp²·dp/(wp² − w²), then the momentum balance of the slab's electrons is satisfied. -/
theorem slab_momentum_balance_of_surface_response (w L wp f dp dd sg : ℝ) (hw : 0 < w) (hL : 0 < L) (hwp : 0 < wp) (hf : 0 < f)
    (hdp : 0 < dp) (hne : wp ^ 2 - w ^ 2 ≠ 0) (edd : dd = wp ^ 2 * dp / (wp ^ 2 - w ^ 2))
    (esg : sg = (-f) / (wp ^ 2 - w ^ 2)) :
    (-w ^ 2) * sg * (L + 2 * dd) = (-wp ^ 2) * sg * (L + 2 * dd - 2 * dp) - f * L := by
  subst esg edd
  field_simp
  ring

/-- With t = 1/w² − 1, the negative of the permittivity, the 45° absorption factor t/(√2(1 + t)) equals (1 − w²)/√2. -/
theorem absorption_factor_at_45_degrees (w Gw : ℝ) (hw : 0 < w) (hne : √2 * (1 + (1 / w ^ 2 - 1)) ≠ 0)
    (eGw : Gw = (1 - w ^ 2) / √2) :
    (1 / w ^ 2 - 1) / (√2 * (1 + (1 / w ^ 2 - 1))) = Gw := by
  subst eGw
  field_simp
  ring

end JelliumSurfaceResponseSlabMomentumBalance
